import Mathlib

/-!
# Algebraic steps towards the generalised time-dependent Ginzburg–Landau equation

A dirty s-wave superconductor near Tc has gap magnitude Ds (Δ > 0). An inelastic bath gives every level the half-width Gs (Γ > 0). Write W² = Δ²+Γ².

In the derivation from kinetic equations, Ea is the energy E, and aa (a) and bb (b) are the real and imaginary parts of s, where s² = (E+iΓ)²−Δ². The spectral functions are n1a, meaning N₁ = Re[(E+iΓ)/s], and n2a, meaning N₂ = −Im(Δ/s). The premises are a > 0, b = Γ√((a²+W²)/(a²+Γ²)), E = ab/Γ, N₁ = (E·a+Γb)/(a²+b²) and N₂ = Δb/(a²+b²).

In the derivation from absorbed power, xx is a normal-state level's energy x, measured from the Fermi level. Its Bogoliubov eigenvalues are ±Eₓ, with Eₓ² = x²+Δ².
-/

open Real

namespace AlgebraicStepsTowardsTheGeneralisedTime

/-- With the energy eliminated, the spectral function N₁ equals b(a² + Γ²)/[Γ(a² + b²)]. -/
theorem spectral_function_n1_in_terms_of_a_and_b (Gs Ds aa bb Ea n1a : ℝ) (hGs : 0 < Gs) (hDs : 0 < Ds) (haa : 0 < aa)
    (ebb : bb = Gs * √((aa ^ 2 + Ds ^ 2 + Gs ^ 2) / (aa ^ 2 + Gs ^ 2)))
    (eEa : Ea = aa * bb / Gs) (en1a : n1a = (Ea * aa + Gs * bb) / (aa ^ 2 + bb ^ 2)) :
    n1a = bb * (aa ^ 2 + Gs ^ 2) / (Gs * (aa ^ 2 + bb ^ 2)) := by
  subst en1a eEa ebb
  field_simp

/-- The ratio ΓN₂/(ΓN₁ + ΔN₂), which is the integrand of the gap's phase response in the variable a, equals ΓΔ/(a² + W²). -/
theorem phase_response_integrand_is_rational_in_a (Gs Ds aa bb Ea n1a n2a : ℝ) (hGs : 0 < Gs) (hDs : 0 < Ds) (haa : 0 < aa)
    (ebb : bb = Gs * √((aa ^ 2 + Ds ^ 2 + Gs ^ 2) / (aa ^ 2 + Gs ^ 2)))
    (eEa : Ea = aa * bb / Gs) (en1a : n1a = (Ea * aa + Gs * bb) / (aa ^ 2 + bb ^ 2))
    (en2a : n2a = Ds * bb / (aa ^ 2 + bb ^ 2)) :
    Gs * n2a / (Gs * n1a + Ds * n2a) = Gs * Ds / (aa ^ 2 + Ds ^ 2 + Gs ^ 2) := by
  subst en2a en1a eEa ebb
  field_simp
  ring

/-- In the integrand of the friction on the gap amplitude, the term Δ²/(ΓEₓ²) from absorption within one broadened level and the term Γx²/[Eₓ²(Eₓ² + Γ²)] from transitions between the levels ±Eₓ add up to W²/[Γ(x² + W²)]. -/
theorem amplitude_friction_terms_sum_to_lorentzian (xx Gs Ds : ℝ) (hGs : 0 < Gs) (hDs : 0 < Ds) (hne : Gs * (xx ^ 2 + Ds ^ 2) ≠ 0)
    (hne1 : (xx ^ 2 + Ds ^ 2) * (xx ^ 2 + Ds ^ 2 + Gs ^ 2) ≠ 0)
    (hne2 : Gs * (xx ^ 2 + Ds ^ 2 + Gs ^ 2) ≠ 0) :
    Ds ^ 2 / (Gs * (xx ^ 2 + Ds ^ 2)) + Gs * xx ^ 2 / ((xx ^ 2 + Ds ^ 2) * (xx ^ 2 + Ds ^ 2 + Gs ^ 2)) = (Ds ^ 2 + Gs ^ 2) / (Gs * (xx ^ 2 + Ds ^ 2 + Gs ^ 2)) := by
  field_simp
  ring

end AlgebraicStepsTowardsTheGeneralisedTime
